import Mathlib

/-!
# Population control in FCIQMC: the shift update as a damped oscillator

In full configuration interaction quantum Monte Carlo, an energy shift S steers the walker population N. With x = ln(N/N_target), the shift is updated at imaginary-time intervals Tt by Sₙ₊₁ = Sₙ−(z/Tt)(xₙ₊₁−xₙ)−(y/Tt)xₙ₊₁, where z is the damping parameter and y the restoring parameter. Noise is neglected, the walker vector is proportional to the ground state of energy E₀, and the time step is small. Then (xₙ₊₁−2xₙ+xₙ₋₁)+z(xₙ−xₙ₋₁)+y·xₙ = 0; lam is the base of the trial solution xₙ = lamⁿ. For slow control this becomes the oscillator x″+2g·x′+(y/Tt²)x = 0, with g = z/(2Tt) and x′ = S−E₀. Primes denote derivatives with respect to the imaginary time s. Critical damping means y/Tt² = g². The initial value of x is xs, and vv = S₀−E₀ is the initial shift above E₀. The theorems take all their variables positive.
-/

open Real

namespace PopulationControlInFciqmcTheShift

/-- The critically damped solution that starts on target, x = vv·s·exp(−g·s), has the derivative x′ = vv·(1 − g·s)·exp(−g·s). -/
theorem critically_damped_solution_derivative (s g vv : ℝ) (hs : 0 < s) (hg : 0 < g) (hvv : 0 < vv) :
    deriv (fun s ↦ vv * s * exp ((-g) * s)) s = vv * (1 - g * s) * exp ((-g) * s) := by
  have hder : HasDerivAt (fun s ↦ vv * s * exp ((-g) * s)) _ s :=
    ((hasDerivAt_id' _).const_mul vv).fun_mul ((hasDerivAt_id' _).const_mul (-g)).exp
  rw [hder.deriv]
  ring

/-- The critically damped solution that starts from xs, x = [xs + (vv + g·xs)·s]·exp(−g·s), has slope vv at s = 0. -/
theorem critically_damped_solution_initial_slope (g vv xs : ℝ) (hg : 0 < g) (hvv : 0 < vv) (hxs : 0 < xs) :
    deriv (fun s ↦ (xs + (vv + g * xs) * s) * exp ((-g) * s)) 0 = vv := by
  have hder : HasDerivAt (fun s ↦ (xs + (vv + g * xs) * s) * exp ((-g) * s)) _ 0 :=
    (((hasDerivAt_id' _).const_mul (vv + g * xs)).const_add xs).fun_mul ((hasDerivAt_id' _).const_mul (-g)).exp
  rw [hder.deriv]
  simp
  ring

/-- For the critically damped solution x = vv·s·exp(−g·s), with x′ = vv·(1 − g·s)·exp(−g·s), the quantity x′² + g²x², twice the oscillator energy, has the derivative −4g·x′² with respect to s. -/
theorem critically_damped_energy_dissipation (s g vv : ℝ) (hs : 0 < s) (hg : 0 < g) (hvv : 0 < vv) :
    deriv (fun s ↦ (vv * (1 - g * s) * exp ((-g) * s)) ^ 2 + g ^ 2 * (vv * s * exp ((-g) * s)) ^ 2) s = (-4) * g * (vv * (1 - g * s) * exp ((-g) * s)) ^ 2 := by
  have hder : HasDerivAt (fun s ↦ (vv * (1 - g * s) * exp ((-g) * s)) ^ 2 + g ^ 2 * (vv * s * exp ((-g) * s)) ^ 2) _ s :=
    ((((((hasDerivAt_id' _).const_mul g).const_sub 1).const_mul vv).fun_mul ((hasDerivAt_id' _).const_mul (-g)).exp).fun_pow 2).fun_add (((((hasDerivAt_id' _).const_mul vv).fun_mul ((hasDerivAt_id' _).const_mul (-g)).exp).fun_pow 2).const_mul (g ^ 2))
  rw [hder.deriv]
  ring

/-- The solution without restoring force that starts on target, x = (vv·Tt/z)·[1 − exp(−z·s/Tt)], has the derivative x′ = vv·exp(−z·s/Tt). -/
theorem solution_derivative_without_restoring_force (z s vv Tt : ℝ) (hz : 0 < z) (hs : 0 < s) (hvv : 0 < vv) (hTt : 0 < Tt) :
    deriv (fun s ↦ vv * Tt / z * (1 - exp ((-z) * s / Tt))) s = vv * exp ((-z) * s / Tt) := by
  have hder : HasDerivAt (fun s ↦ vv * Tt / z * (1 - exp ((-z) * s / Tt))) _ s :=
    ((((hasDerivAt_id' _).const_mul (-z)).div_const Tt).exp.const_sub 1).const_mul (vv * Tt / z)
  rw [hder.deriv]
  field_simp

/-- The expression lam² − 2·lam + 1 + z·(lam − 1) + y·lam, which the trial solution xₙ = lamⁿ gives in the recurrence, equals the polynomial lam² − (2 − z − y)·lam + (1 − z). -/
theorem recurrence_characteristic_polynomial (z y lam : ℝ) (hz : 0 < z) (hy : 0 < y) (hlam : 0 < lam) :
    lam ^ 2 - 2 * lam + 1 + z * (lam - 1) + y * lam = lam ^ 2 - (2 - z - y) * lam + (1 - z) := by
  ring

end PopulationControlInFciqmcTheShift
